import Mathlib

/-!
# Triple-dipole pressure and bulk modulus of an fcc crystal

Identical molecules, modelled as isotropic harmonic oscillators coupled as point dipoles, sit on the sites of an fcc crystal. The crystal is compressed uniformly at zero temperature, with static centres and unchanged polarizability and oscillator frequency. V is the volume per molecule, so the cube of the nearest-neighbour distance r₀ is √2·V. Three molecules with mutual distances r₁₂, r₂₃, r₃₁ and triangle angles θ₁, θ₂, θ₃ have the triple-dipole energy nuv·(1 + 3 cos θ₁ cos θ₂ cos θ₃)/(r₁₂r₂₃r₃₁)³, which defines the coefficient nuv. Sv is the dimensionless lattice sum of this energy per molecule, in units of nuv/r₀⁹, with each trio shared equally among its three molecules. ev = Sv·nuv/(√2·V)³ is the resulting triple-dipole energy per molecule. Sv and nuv are positive and do not depend on V.
-/

open Real

namespace TripleDipolePressureAndBulkModulus

/-- The triple-dipole contribution to the pressure, minus the derivative of the triple-dipole energy per molecule with respect to the volume per molecule, equals three times that energy divided by that volume. -/
theorem triple_dipole_pressure_eq_three_energy_div_volume (V Sv nuv ev : ℝ) (hV : 0 < V) (hSv : 0 < Sv) (hnuv : 0 < nuv)
    (eev : ev = Sv * nuv / (√2 * V) ^ 3) :
    -deriv (fun V ↦ Sv * nuv / (√2 * V) ^ 3) V = 3 * ev / V := by
  subst eev
  have hder : HasDerivAt (fun V ↦ Sv * nuv / (√2 * V) ^ 3) _ V :=
    (hasDerivAt_const _ (Sv * nuv)).fun_div (((hasDerivAt_id' _).const_mul (√2)).fun_pow 3) (by positivity)
  rw [hder.deriv]
  field_simp
  ring

/-- For the triple-dipole pressure 3·ev/V, the contribution to the bulk modulus, minus the volume times the derivative of this pressure with respect to volume, is four times the pressure itself. -/
theorem triple_dipole_bulk_modulus_eq_four_pressure (V Sv nuv ev : ℝ) (hV : 0 < V) (hSv : 0 < Sv) (hnuv : 0 < nuv)
    (eev : ev = Sv * nuv / (√2 * V) ^ 3) :
    (-V) * deriv (fun V ↦ 3 * (Sv * nuv / (√2 * V) ^ 3) / V) V = 4 * (3 * ev / V) := by
  subst eev
  have hder : HasDerivAt (fun V ↦ 3 * (Sv * nuv / (√2 * V) ^ 3) / V) _ V :=
    (((hasDerivAt_const _ (Sv * nuv)).fun_div (((hasDerivAt_id' _).const_mul (√2)).fun_pow 3) (by positivity)).const_mul 3).fun_div (hasDerivAt_id' _) (by positivity)
  rw [hder.deriv]
  field_simp
  ring

end TripleDipolePressureAndBulkModulus
